import Mathlib

/-!
# Excess over the f-sum rule in the dressed bubble of the Hubbard dimer

The half-filled Hubbard dimer has hopping t>0 and repulsion U>0 (zero temperature, ħ=1, energies measured from the chemical potential); Dl=√(U²+16t²). The exact bonding spectral function has weight Z=(1+4t/Dl)/2 at xm=t−Dl/2 (occupied quasiparticle) and weight 1−Z at xp=t+Dl/2 (empty satellite). The antibonding one is its mirror image.

M(q)=−(1/π)∫₀^∞ ω Im P(q,ω) dω is the first moment of the spin-summed bubble P=−iGG built from the exact Green's function G, at wave number q=0 or π. The true density response has the f-sum moment M_f(q), with M_f(0)=0. The expressions for these moments in terms of poles and weights are taken as given; the theorems evaluate them algebraically.

After one GW step, the frequency-dependent bonding self-energy is g²/(z−Ep) at frequency z, with coupling g>0 and pole Ep>0. The dressed bonding Green's function then has poles xhi=(Ep−t+Sg)/2 and xlo=(Ep−t−Sg)/2, separated by Sg=√((Ep+t)²+4g²).
-/

open Real

namespace ExcessOverTheFSumRule

/-- The weighted mean of the quasiparticle and satellite energies of the bonding orbital equals its bare energy −t. -/
theorem bonding_spectral_first_moment_eq_bare_energy (t U Dl Z xm xp : ℝ) (ht : 0 < t) (hU : 0 < U) (eDl : Dl = √(U ^ 2 + 16 * t ^ 2))
    (eZ : Z = (1 + 4 * t / Dl) / 2) (exm : xm = t - Dl / 2) (exp : xp = t + Dl / 2) :
    Z * xm + (1 - Z) * xp = -t := by
  subst exp exm eZ eDl
  field_simp
  ring

/-- The total weight 4Z(1−Z) of the quasiparticle–satellite transitions times their energy xp−xm, which is the bubble's moment M(0), equals U²/Dl. -/
theorem uniform_bubble_moment_from_transitions (t U Dl Z xm xp : ℝ) (ht : 0 < t) (hU : 0 < U) (eDl : Dl = √(U ^ 2 + 16 * t ^ 2))
    (eZ : Z = (1 + 4 * t / Dl) / 2) (exm : xm = t - Dl / 2) (exp : xp = t + Dl / 2) :
    4 * Z * (1 - Z) * (xp - xm) = U ^ 2 / Dl := by
  subst exp exm eZ eDl
  grind

/-- The expression M(0) = 2Σ_k(n_k m_k − e_k), written out for the bonding and antibonding orbitals, equals U²/Dl. Here n_k is the occupation per spin, m_k the first moment of the spectral function and e_k the first moment of its occupied part. -/
theorem uniform_bubble_moment_from_orbital_sum (t U Dl Z xm xp : ℝ) (ht : 0 < t) (hU : 0 < U) (eDl : Dl = √(U ^ 2 + 16 * t ^ 2))
    (eZ : Z = (1 + 4 * t / Dl) / 2) (exm : xm = t - Dl / 2) (exp : xp = t + Dl / 2) :
    2 * ((-Z) * t - Z * xm + ((1 - Z) * t + (1 - Z) * xp)) = U ^ 2 / Dl := by
  subst exp exm eZ eDl
  grind

/-- The quasiparticle transition, of weight 2Z² at Dl−2t, and the satellite transition, of weight 2(1−Z)² at Dl+2t, together give the moment M(π) = Dl. -/
theorem bubble_moment_at_pi (t U Dl Z : ℝ) (ht : 0 < t) (hU : 0 < U) (eDl : Dl = √(U ^ 2 + 16 * t ^ 2))
    (eZ : Z = (1 + 4 * t / Dl) / 2) :
    2 * Z ^ 2 * (Dl - 2 * t) + 2 * (1 - Z) ^ 2 * (Dl + 2 * t) = Dl := by
  subst eZ eDl
  field_simp
  ring

/-- The f-sum moment M_f(π) = 4t(2Z−1), formed from the orbital occupations Z and 1−Z, equals 16t²/Dl. -/
theorem f_sum_moment_at_pi_from_occupations (t U Dl Z : ℝ) (ht : 0 < t) (hU : 0 < U) (eDl : Dl = √(U ^ 2 + 16 * t ^ 2))
    (eZ : Z = (1 + 4 * t / Dl) / 2) :
    4 * t * (2 * Z - 1) = 16 * t ^ 2 / Dl := by
  subst eZ eDl
  ring

/-- The bubble's moment M(π) = Dl exceeds the f-sum value M_f(π) = 16t²/Dl by U²/Dl, the value of M(0). -/
theorem excess_at_pi_eq_uniform_moment (t U Dl : ℝ) (ht : 0 < t) (hU : 0 < U) (eDl : Dl = √(U ^ 2 + 16 * t ^ 2)) :
    Dl - 16 * t ^ 2 / Dl = U ^ 2 / Dl := by
  subst eDl
  field_simp
  rw [Real.sq_sqrt (by positivity)]
  ring

/-- The excess U²/Dl divided by the f-sum moment M_f(π) = 4t(2Z−1) equals (U/(4t))². -/
theorem relative_excess_at_pi (t U Dl Z : ℝ) (ht : 0 < t) (hU : 0 < U) (hne : 4 * t * (2 * Z - 1) ≠ 0)
    (eDl : Dl = √(U ^ 2 + 16 * t ^ 2)) (eZ : Z = (1 + 4 * t / Dl) / 2) :
    U ^ 2 / Dl / (4 * t * (2 * Z - 1)) = (U / (4 * t)) ^ 2 := by
  subst eZ eDl
  field_simp
  ring

/-- The weights (xlo−Ep)/(xlo−xhi) and (xhi−Ep)/(xhi−xlo) of the two poles of the bonding Green's function after one GW step have the product g²/Sg². -/
theorem gw_pole_weight_product (t g Ep Sg xhi xlo : ℝ) (ht : 0 < t) (hg : 0 < g) (hEp : 0 < Ep) (hne : xlo - xhi ≠ 0)
    (hne1 : xhi - xlo ≠ 0) (eSg : Sg = √((Ep + t) ^ 2 + 4 * g ^ 2))
    (exhi : xhi = (Ep - t + Sg) / 2) (exlo : xlo = (Ep - t - Sg) / 2) :
    (xlo - Ep) / (xlo - xhi) * ((xhi - Ep) / (xhi - xlo)) = g ^ 2 / Sg ^ 2 := by
  subst exlo exhi eSg
  grind

end ExcessOverTheFSumRule
